import Mathlib

/-!
# Miscorrection of chip failures by symbol codes with two or three check symbols

Each of the ns chips of a memory rank contributes one b-bit symbol to a linear code over a field with qs = 2ᵇ elements. There are ks data symbols and r = ns − ks check symbols, so the storage overhead is r/ks. The code with r = 2 corrects one failed chip; the code with r = 3 also detects two. The decoder corrects one symbol when the syndrome is a nonzero multiple of a parity-check column, and reports failure for any other nonzero syndrome.

Suppose r chips fail, with error values independent and uniform over the qs − 1 nonzero field elements. Counting syndromes gives the miscorrection probability Pᵣ = ks(qs − 1)/(qs − 1)ʳ, taken here as a premise. The theorems are algebraic identities in which qs, ns and ks are positive real numbers with qs ≠ 1.
-/

open Real

namespace MiscorrectionOfChipFailuresBySymbol

/-- With two check symbols, the detected fraction of double failures, 1 − P₂ with P₂ = (ns − 2)/(qs − 1), equals (qs + 1 − ns)/(qs − 1). -/
theorem detected_fraction_of_double_failures (qs ns : ℝ) (hqs : 0 < qs) (hns : 0 < ns) (hne : qs - 1 ≠ 0) :
    1 - (ns - 2) / (qs - 1) = (qs + 1 - ns) / (qs - 1) := by
  field_simp
  ring

/-- With three check symbols, the storage overhead 3/ks times the miscorrection probability for triple failures, P₃ = ks(qs − 1)/(qs − 1)³, equals 3/(qs − 1)², whatever the number ks of data symbols. -/
theorem overhead_times_triple_miscorrection_independent_of_length (qs ks : ℝ) (hqs : 0 < qs) (hks : 0 < ks) (hne : (qs - 1) ^ 3 ≠ 0)
    (hne1 : (qs - 1) ^ 2 ≠ 0) :
    3 / ks * ks * (qs - 1) / (qs - 1) ^ 3 = 3 / (qs - 1) ^ 2 := by
  field_simp

end MiscorrectionOfChipFailuresBySymbol
